import Mathlib

/-!
# Cauchy–Schwarz bounds and the quantum minimum of the second-order correlation g⁽²⁾(0)

The second-order correlation g⁽²⁾ of classical light obeys Cauchy–Schwarz bounds. For random variables X and Y, xx, xy and yy denote the averages ⟨X²⟩, ⟨XY⟩ and ⟨Y²⟩, and lam is the real parameter in ⟨(X − lam·Y)²⟩. X1, X2, X3 and Y1, Y2, Y3 are their values in three outcomes with weights w1, w2, w3.

For quantum light, the photon number mq is a non-negative integer with mean nn, and g⁽²⁾(0) = ⟨mq(mq − 1)⟩/nn². NN and fr are the integer and fractional parts of nn. At fixed mean, the minimum of g⁽²⁾(0) is g_min = NN(2·nn − NN − 1)/nn². Independent single-photon emitters in orthogonal modes, with emission probabilities pⱼ and no background, have g⁽²⁾(0) = 1 − Σpⱼ²/(Σpⱼ)².

The theorems are algebra and calculus steps, with every variable except lam taken as a positive real number.
-/

open Real

namespace CauchySchwarzBoundsAndTheQuantum

/-- The derivative of the mean square ⟨(X − lam·Y)²⟩ = xx − 2·lam·xy + lam²·yy with respect to lam vanishes at lam = xy/yy. -/
theorem mean_square_derivative_vanishes (xx xy yy : ℝ) (hxx : 0 < xx) (hxy : 0 < xy) (hyy : 0 < yy) :
    deriv (fun lam ↦ xx - 2 * lam * xy + lam ^ 2 * yy) (xy / yy) = 0 := by
  have hder : HasDerivAt (fun lam ↦ xx - 2 * lam * xy + lam ^ 2 * yy) _ (xy / yy) :=
    ((((hasDerivAt_id' _).const_mul 2).mul_const xy).const_sub xx).fun_add (((hasDerivAt_id' _).fun_pow 2).mul_const yy)
  rw [hder.deriv]
  grind

/-- At lam = xy/yy, the mean square xx − 2·lam·xy + lam²·yy equals xx − xy²/yy. -/
theorem mean_square_at_stationary_point (xx xy yy : ℝ) (hxx : 0 < xx) (hxy : 0 < xy) (hyy : 0 < yy) :
    xx - 2 * (xy / yy) * xy + (xy / yy) ^ 2 * yy = xx - xy ^ 2 / yy := by
  field_simp
  ring

/-- For three weighted outcomes, ⟨X²⟩⟨Y²⟩ − ⟨XY⟩² equals the sum of wᵢwⱼ(XᵢYⱼ − XⱼYᵢ)² over the pairs i &lt; j. -/
theorem cauchy_schwarz_gap_three_outcomes_eq_sum_of_squares (X1 X2 X3 Y1 Y2 Y3 w1 w2 w3 : ℝ) (hX1 : 0 < X1) (hX2 : 0 < X2) (hX3 : 0 < X3)
    (hY1 : 0 < Y1) (hY2 : 0 < Y2) (hY3 : 0 < Y3) (hw1 : 0 < w1) (hw2 : 0 < w2) (hw3 : 0 < w3) :
    (w1 * X1 ^ 2 + w2 * X2 ^ 2 + w3 * X3 ^ 2) * (w1 * Y1 ^ 2 + w2 * Y2 ^ 2 + w3 * Y3 ^ 2) - (w1 * X1 * Y1 + w2 * X2 * Y2 + w3 * X3 * Y3) ^ 2 = w1 * w2 * (X1 * Y2 - X2 * Y1) ^ 2 + w1 * w3 * (X1 * Y3 - X3 * Y1) ^ 2 + w2 * w3 * (X2 * Y3 - X3 * Y2) ^ 2 := by
  ring

/-- The number of ordered photon pairs, mq(mq − 1), equals the linear expression 2·NN·mq − NN(NN + 1) plus the product (mq − NN)(mq − NN − 1). -/
theorem photon_pair_count_decomposition (NN mq : ℝ) (hNN : 0 < NN) (hmq : 0 < mq) :
    mq * (mq - 1) = 2 * NN * mq - NN * (NN + 1) + (mq - NN) * (mq - NN - 1) := by
  ring

/-- With probability 1 − fr for NN photons and fr for NN + 1 photons, the mean number of ordered pairs equals NN(2·nn − NN − 1), the numerator of g_min, at nn = NN + fr. -/
theorem mean_pair_count_of_adjacent_photon_numbers (NN fr : ℝ) (hNN : 0 < NN) (hfr : 0 < fr) :
    (1 - fr) * NN * (NN - 1) + fr * (NN + 1) * NN = NN * (2 * (NN + fr) - NN - 1) := by
  ring

/-- With probability 1 − fr for NN photons and fr for NN + 1 photons, the mean square photon number minus the squared mean (NN + fr)² equals fr(1 − fr). -/
theorem variance_of_adjacent_photon_numbers (NN fr : ℝ) (hNN : 0 < NN) (hfr : 0 < fr) :
    (1 - fr) * NN ^ 2 + fr * (NN + 1) ^ 2 - (NN + fr) ^ 2 = fr * (1 - fr) := by
  ring

/-- At the mean nn = NN + fr, the expression g_min equals 1 − 1/nn + fr(1 − fr)/nn². -/
theorem g_min_in_terms_of_fractional_part (NN fr : ℝ) (hNN : 0 < NN) (hfr : 0 < fr) :
    NN * (2 * (NN + fr) - NN - 1) / (NN + fr) ^ 2 = 1 - 1 / (NN + fr) + fr * (1 - fr) / (NN + fr) ^ 2 := by
  field_simp
  ring

/-- At the mean nn = NN, the expression g_min equals 1 − 1/NN. -/
theorem g_min_at_integer_mean (NN : ℝ) (hNN : 0 < NN) :
    NN * (2 * NN - NN - 1) / NN ^ 2 = 1 - 1 / NN := by
  field_simp
  ring

/-- With NN held fixed, the derivative of g_min with respect to the mean nn is 2·NN(NN + 1 − nn)/nn³. -/
theorem g_min_derivative_in_mean_photon_number (nn NN : ℝ) (hnn : 0 < nn) (hNN : 0 < NN) :
    deriv (fun nn ↦ NN * (2 * nn - NN - 1) / nn ^ 2) nn = 2 * NN * (NN + 1 - nn) / nn ^ 3 := by
  have hder : HasDerivAt (fun nn ↦ NN * (2 * nn - NN - 1) / nn ^ 2) _ nn :=
    (((((hasDerivAt_id' _).const_mul 2).sub_const NN).sub_const 1).const_mul NN).fun_div ((hasDerivAt_id' _).fun_pow 2) (by positivity)
  rw [hder.deriv]
  field_simp
  ring

/-- With NN held fixed, the expression g_min takes the value NN/(NN + 1) at nn = NN + 1. -/
theorem g_min_at_upper_end_of_interval (NN : ℝ) (hNN : 0 < NN) :
    NN * (2 * (NN + 1) - NN - 1) / (NN + 1) ^ 2 = NN / (NN + 1) := by
  field_simp
  ring

/-- For NN emitters with emission probability 1 and one more with probability fr, without background, the correlation 1 − (NN + fr²)/(NN + fr)² equals g_min at the mean nn = NN + fr. -/
theorem certain_emitters_plus_one_partial_emitter_give_g_min (NN fr : ℝ) (hNN : 0 < NN) (hfr : 0 < fr) :
    1 - (NN + fr ^ 2) / (NN + fr) ^ 2 = NN * (2 * (NN + fr) - NN - 1) / (NN + fr) ^ 2 := by
  field_simp
  ring

end CauchySchwarzBoundsAndTheQuantum
